import Mathlib

/-!
# Lateral composition waves in a growing GaAsSb surface layer

During growth of GaAsSb, atoms can exchange only in a mobile layer of depth d below a surface advancing at constant speed v. The Sb fraction c carries a weak lateral wave of wavenumber q. The free energy per volume has curvature −b in c, the gradient energy per volume is kap·|∇c|², and the exchange flux is −mob·∇μ, with μ the exchange potential per volume. The wave amplitude grows by lateral exchange at the rate sig.

In the second theorem, vertical stirring keeps the amplitude p uniform through the layer, and nothing diffuses into the frozen crystal below. There t is time divided by d/v, s is the lateral growth rate times d/v, and a is the constant wave amplitude in the deposit. The layer starts without a wave.
-/

open Real

namespace LateralCompositionWavesInAGrowing

/-- The growth rate mob·q²·(b − 2·kap·q²) of a lateral wave equals the constant mob·b²/(8·kap) minus 2·mob·kap times the square of q² − b/(4·kap). -/
theorem growth_rate_eq_completed_square (q b kap mob sig : ℝ) (hq : 0 < q) (hb : 0 < b) (hkap : 0 < kap) (hmob : 0 < mob)
    (esig : sig = mob * q ^ 2 * (b - 2 * kap * q ^ 2)) :
    sig = mob * b ^ 2 / (8 * kap) - 2 * mob * kap * (q ^ 2 - b / (4 * kap)) ^ 2 := by
  subst esig
  field_simp
  ring

/-- For s ≠ 1, the amplitude p = a·(1 − e^(−(1 − s)·t))/(1 − s) satisfies the balance dp/dt = s·p + a − p of lateral growth, deposition and burial. -/
theorem stirred_layer_amplitude_satisfies_balance (t a s p : ℝ) (ht : 0 < t) (ha : 0 < a) (hs : 0 < s) (hne : 1 - s ≠ 0)
    (ep : p = a * (1 - exp ((-(1 - s)) * t)) / (1 - s)) :
    deriv (fun t ↦ a * (1 - exp ((-(1 - s)) * t)) / (1 - s)) t = s * p + a - p := by
  subst ep
  have hder : HasDerivAt (fun t ↦ a * (1 - exp ((-(1 - s)) * t)) / (1 - s)) _ t :=
    ((((hasDerivAt_id' _).const_mul (-(1 - s))).exp.const_sub 1).const_mul a).div_const (1 - s)
  rw [hder.deriv]
  field_simp
  ring

end LateralCompositionWavesInAGrowing
